import Mathlib

/-!
# Finite-size effects in a closed box: lattice-gas and hard-disk identities

A periodic two-dimensional box of area V holds exactly N classical particles at density ρ = N/V. Its pair distribution g_N is the pair density divided by ρ². S₀ is the infinite fluid's structure factor at zero wave vector.

The first two theorems concern a lattice gas: V unit sites, each holding at most one particle, without other interactions. Here x = ρ, u = 1/N, and q = V_R/V for a region of V_R = q/(xu) sites including the origin. Then S₀ = 1−x, and g_N is 0 at the origin and (1−u)/(1−xu) elsewhere.

The last two concern hard disks of diameter σ, where x is the area fraction πρσ²/4. The assumed equation of state for the pressure p, p/(ρkT) = 1/(1−x)², with thermal energy kT, gives S₀ = (1−x)³/(1+x). The virial theorem reads p/(ρkT) = 1+2x·g(σ), with g(σ) the infinite fluid's pair distribution at contact.
-/

open Real

namespace FiniteSizeEffectsInAClosed

/-- At fixed density x, the closed-box pair distribution (1−u)/(1−xu) of the lattice gas at nonzero separation has derivative −(1−x), that is −S₀, with respect to u = 1/N at u = 0. -/
theorem lattice_gas_pair_distribution_first_order_coefficient (x : ℝ) (hx : 0 < x) (hne : 1 - x * 0 ≠ 0) :
    deriv (fun u ↦ (1 - u) / (1 - x * u)) 0 = -(1 - x) := by
  have hder : HasDerivAt (fun u ↦ (1 - u) / (1 - x * u)) _ 0 :=
    ((hasDerivAt_id' _).const_sub 1).fun_div (((hasDerivAt_id' _).const_mul x).const_sub 1) (by positivity)
  rw [hder.deriv]
  ring

/-- For the lattice gas, the zero-wave-vector estimate 1 + ρΣ(g_N−1), written as a sum over the origin and the other V_R−1 sites of the region, equals (1−x)(1−q)/(1−xu), that is S₀(1−V_R/V)/(1−ρ/N). -/
theorem lattice_gas_truncated_structure_factor_factorises (x u q : ℝ) (hx : 0 < x) (hu : 0 < u) (hq : 0 < q) (hne : 1 / u - x ≠ 0)
    (hne1 : 1 - x * u ≠ 0) :
    1 - x - x * (q / (x * u) - 1) * (1 - x) / (1 / u - x) = (1 - x) * (1 - q) / (1 - x * u) := by
  field_simp
  ring

/-- In the hard-disk model, the product of the area fraction x and S₀ = (1−x)³/(1+x) equals −x³ + 4x² − 7x + 8 − 8/(1+x). -/
theorem hard_disk_area_fraction_times_s0_polynomial_division (x : ℝ) (hx : 0 < x) :
    x * (1 - x) ^ 3 / (1 + x) = (-x ^ 3) + 4 * x ^ 2 - 7 * x + 8 - 8 / (1 + x) := by
  field_simp
  ring

/-- With the assumed equation of state p/(ρkT) = 1/(1−x)², the virial expression (p/(ρkT) − 1)/(2x) for the contact value g(σ) equals (1−x/2)/(1−x)². -/
theorem hard_disk_contact_value_from_equation_of_state (x : ℝ) (hx : 0 < x) (hne : (1 - x) ^ 2 ≠ 0) :
    (1 / (1 - x) ^ 2 - 1) / (2 * x) = (1 - x / 2) / (1 - x) ^ 2 := by
  grind

end FiniteSizeEffectsInAClosed
